import Mathlib

/-!
# Polarisation rotation of a meridional ray by uncoated lens surfaces

A monochromatic ray lies in a plane containing the lens axis (the meridional plane) and crosses uncoated coaxial surfaces between homogeneous, isotropic, lossless, non-magnetic media. Ray optics applies and reflected light is discarded. At each surface, the ratio t_s/t_p of the Fresnel amplitude transmission coefficients for fields perpendicular (s) and parallel (p) to that plane is cos δ, where δ is the ray's deviation. The symbol kap is κ > 0, the product of these ratios over all surfaces, so κ² is the ratio T_s/T_p of the power transmittances.

Linearly polarised light enters with its field at angle φ to the meridional plane, 0 < φ < π/2, and w is tan φ. It emerges at angle φ′, with tan φ′ = κw. The rotation χ = φ − φ′ therefore obeys tan χ = (1 − κ)w/(1 + κw²). The theorems take this expression as given.
-/

open Real

namespace PolarisationRotationOfAMeridionalRay

/-- For κ > 0 and w > 0, the derivative of tan χ = (1 − κ)w/(1 + κw²) with respect to w = tan φ is (1 − κ)(1 − κw²)/(1 + κw²)². -/
theorem deriv_tan_rotation_wrt_tan_input_angle (kap w : ℝ) (hkap : 0 < kap) (hw : 0 < w) :
    deriv (fun w ↦ (1 - kap) * w / (1 + kap * w ^ 2)) w = (1 - kap) * (1 - kap * w ^ 2) / (1 + kap * w ^ 2) ^ 2 := by
  have hder : HasDerivAt (fun w ↦ (1 - kap) * w / (1 + kap * w ^ 2)) _ w :=
    ((hasDerivAt_id' _).const_mul (1 - kap)).fun_div ((((hasDerivAt_id' _).fun_pow 2).const_mul kap).const_add 1) (by positivity)
  rw [hder.deriv]
  ring

/-- For κ > 0, the tangent of the polarisation rotation, tan χ = (1 − κ)w/(1 + κw²), takes the value (1 − κ)/(2√κ) at w = 1/√κ. -/
theorem tan_rotation_at_inv_sqrt_kappa (kap : ℝ) (hkap : 0 < kap) :
    (1 - kap) * (1 / √kap) / (1 + kap * (1 / √kap) ^ 2) = (1 - kap) / (2 * √kap) := by
  field_simp
  rw [Real.sq_sqrt (by positivity)]
  ring

end PolarisationRotationOfAMeridionalRay
